import Mathlib

/-!
# Sheet width of a complementary nanosheet stack at fixed cell height

A logic cell of height Hy (measured in the wafer plane along the sheet widths) holds one n-channel and one p-channel nanosheet transistor. In this geometric model, the edge overhead ey (both boundary margins together) is the same in both layouts and tiers, and sheets are as wide as the cell allows. Side by side, with n–p gap Sy, each sheet has width Ws = (Hy−ey−Sy)/2. In a two-tier stack, the tap contacting the bottom tier takes the width dy, leaving Wc = Hy−ey−dy for the top sheets and, unless stated otherwise, the bottom ones. The width gain is G = Wc/Ws. Each device has the same number of rectangular sheets of thickness ty, gated on all four sides, so its gated perimeter is proportional to sheet width plus ty. Hy, ey, Sy, dy and ty are positive; denominators are assumed nonzero.
-/

open Real

namespace SheetWidthOfAComplementaryNanosheet

/-- The width gain Wc/Ws of the stack over the side-by-side layout equals 2 + 2(Sy − dy)/(Hy − ey − Sy). -/
theorem width_gain_eq_two_add_gap_tap_term (Hy ey Sy dy : ℝ) (hHy : 0 < Hy) (hey : 0 < ey) (hSy : 0 < Sy) (hdy : 0 < dy)
    (hne : (Hy - ey - Sy) / 2 ≠ 0) (hne1 : Hy - ey - Sy ≠ 0) :
    (Hy - ey - dy) / ((Hy - ey - Sy) / 2) = 2 + 2 * (Sy - dy) / (Hy - ey - Sy) := by
  field_simp
  ring

/-- At fixed cell height, gap and tap width, the derivative of the width gain G with respect to the edge overhead ey is 2(Sy − dy)/(Hy − ey − Sy)². -/
theorem deriv_width_gain_wrt_edge_overhead (Hy ey Sy dy : ℝ) (hHy : 0 < Hy) (hey : 0 < ey) (hSy : 0 < Sy) (hdy : 0 < dy)
    (hne : Hy - ey - Sy ≠ 0) (hne1 : (Hy - ey - Sy) ^ 2 ≠ 0) :
    deriv (fun ey ↦ 2 * (Hy - ey - dy) / (Hy - ey - Sy)) ey = 2 * (Sy - dy) / (Hy - ey - Sy) ^ 2 := by
  have hder : HasDerivAt (fun ey ↦ 2 * (Hy - ey - dy) / (Hy - ey - Sy)) _ ey :=
    ((((hasDerivAt_id' _).const_sub Hy).sub_const dy).const_mul 2).fun_div (((hasDerivAt_id' _).const_sub Hy).sub_const Sy) hne
  rw [hder.deriv]
  ring

/-- The gain in gated perimeter, (Wc + ty)/(Ws + ty), equals 1 + (G − 1)·Ws/(Ws + ty). -/
theorem perimeter_gain_in_terms_of_width_gain (Hy ey Sy dy ty : ℝ) (hHy : 0 < Hy) (hey : 0 < ey) (hSy : 0 < Sy) (hdy : 0 < dy)
    (hty : 0 < ty) (hne : (Hy - ey - Sy) / 2 + ty ≠ 0) (hne1 : Hy - ey - Sy ≠ 0) :
    (Hy - ey - dy + ty) / ((Hy - ey - Sy) / 2 + ty) = 1 + (2 * (Hy - ey - dy) / (Hy - ey - Sy) - 1) * ((Hy - ey - Sy) / 2) / ((Hy - ey - Sy) / 2 + ty) := by
  grind

/-- The gain in gated perimeter minus 2 equals (Sy − dy − ty)/(Ws + ty). -/
theorem perimeter_gain_sub_two (Hy ey Sy dy ty : ℝ) (hHy : 0 < Hy) (hey : 0 < ey) (hSy : 0 < Sy) (hdy : 0 < dy)
    (hty : 0 < ty) (hne : (Hy - ey - Sy) / 2 + ty ≠ 0) :
    (Hy - ey - dy + ty) / ((Hy - ey - Sy) / 2 + ty) - 2 = (Sy - dy - ty) / ((Hy - ey - Sy) / 2 + ty) := by
  grind

/-- The cell height ey + dy + Ws of a stack whose sheets have the side-by-side width Ws equals (Hy + ey − Sy)/2 + dy. -/
theorem stack_height_at_side_by_side_sheet_width (Hy ey Sy dy : ℝ) (hHy : 0 < Hy) (hey : 0 < ey) (hSy : 0 < Sy) (hdy : 0 < dy) :
    ey + dy + (Hy - ey - Sy) / 2 = (Hy + ey - Sy) / 2 + dy := by
  ring

/-- If the tap narrows only the top tier, so that the bottom sheets have width Hy − ey and the top sheets Wc, the sum of these two widths divided by the side-by-side sum 2Ws equals 2 + (2Sy − dy)/(Hy − ey − Sy). -/
theorem summed_width_gain_with_unequal_tiers (Hy ey Sy dy : ℝ) (hHy : 0 < Hy) (hey : 0 < ey) (hSy : 0 < Sy) (hdy : 0 < dy)
    (hne : Hy - ey - Sy ≠ 0) :
    (Hy - ey + (Hy - ey - dy)) / (Hy - ey - Sy) = 2 + (2 * Sy - dy) / (Hy - ey - Sy) := by
  field_simp
  ring

end SheetWidthOfAComplementaryNanosheet
